import Mathlib

/-!
# Pumping out a chamber with reversible wall adsorption

A uniform gas is pumped out of a chamber at constant volume flow, with no further inflow. Its molecules adsorb reversibly on the walls, at low coverage and with constant sticking probability. Here g is the chamber volume divided by the volume flow, a the probability per unit time that a gas molecule adsorbs, and d the mean residence time on the wall. At balance, a·d is the ratio of adsorbed to gas molecules. Decays exp(−t/θ) of the gas and wall populations have time constants θ that are the zeros of the decay polynomial θ² − (g(1 + a·d) + d)θ + g·d.

For the temperature dependence, Ts is the common absolute temperature of gas and wall, and Ea the constant desorption energy divided by the Boltzmann constant. The mean molecular speed is proportional to √Ts and the residence time to exp(Ea/Ts), so a·d is proportional to √Ts·exp(Ea/Ts).
-/

open Real

namespace PumpingOutAChamberWithReversible

/-- At θ = g(1 + a·d), the time constant for a wall in balance with the gas, the decay polynomial has the value −a·g·d². -/
theorem decay_polynomial_at_fast_exchange_time (g d a : ℝ) (hg : 0 < g) (hd : 0 < d) (ha : 0 < a) :
    (g * (1 + a * d)) ^ 2 - (g * (1 + a * d) + d) * (g * (1 + a * d)) + g * d = (-a) * d * g * d := by
  ring

/-- At θ = d, the mean residence time on the wall, the decay polynomial has the value −a·g·d². -/
theorem decay_polynomial_at_residence_time (g d a : ℝ) (hg : 0 < g) (hd : 0 < d) (ha : 0 < a) :
    d ^ 2 - (g * (1 + a * d) + d) * d + g * d = (-a) * d * g * d := by
  ring

/-- The derivative of ln(√Ts·exp(Ea/Ts)), the logarithm of the adsorbed-to-gas ratio up to an additive constant, with respect to the temperature Ts is −(Ea − Ts/2)/Ts². -/
theorem temperature_deriv_of_log_adsorbed_to_gas_ratio (Ts Ea : ℝ) (hTs : 0 < Ts) (hEa : 0 < Ea) :
    deriv (fun Ts ↦ log (√Ts * exp (Ea / Ts))) Ts = (-(Ea - Ts / 2)) / Ts ^ 2 := by
  have hder : HasDerivAt (fun Ts ↦ log (√Ts * exp (Ea / Ts))) _ Ts :=
    (((hasDerivAt_id' _).sqrt (by positivity)).fun_mul ((hasDerivAt_const _ Ea).fun_div (hasDerivAt_id' _) (by positivity)).exp).log (by positivity)
  rw [hder.deriv]
  field_simp
  rw [Real.sq_sqrt (by positivity)]
  ring

end PumpingOutAChamberWithReversible
